import Mathlib

/-!
# One-loop flow of repulsive couplings between saddle-point patches

Electrons occupy n patches around saddle points at the Fermi level (n = 3 in doped graphene), each with density of states ν₀ ln(Λ₀/|ε|) per spin. The couplings g1 (exchange), g2 (density repulsion between patches), g3 (pair hopping) and g4 (repulsion within a patch) are the interaction strengths times ν₀/2; positive means repulsive. Lowering the cutoff from Λ₀ to Λ defines the flow variable y = ln²(Λ₀/Λ); primes denote y-derivatives. The nesting parameter d, taken constant, is the derivative of the interpatch particle-hole bubble with respect to the particle-particle bubble. The premises are the one-loop equations

g2′ = d(g2² + g3²),
g3′ = −(n − 2)g3² − 2·g3·g4 + 2d·g3(2·g2 − g1),
g4′ = −(n − 1)g3² − g4².

All couplings start from the value ga > 0 at y = 0. Pairing amplitudes summing to zero over the patches (d-wave pairing) have the coupling g4 − g3.
-/

open Real

namespace OneLoopFlowOfRepulsiveCouplings

/-- The right side of the flow equation for g4 minus that for g3 equals −(g4 − g3)² − 2d·g3(2·g2 − g1). This expression for the rate of change of the d-wave coupling g4 − g3 does not contain the number of patches n. -/
theorem d_wave_coupling_flow_from_g4_minus_g3 (g1 g2 g3 g4 d n : ℝ) (hg1 : 0 < g1) (hg2 : 0 < g2) (hg3 : 0 < g3) (hg4 : 0 < g4)
    (hd : 0 < d) (hn : 0 < n) :
    (-(n - 1)) * g3 ^ 2 - g4 ^ 2 + (n - 2) * g3 ^ 2 + 2 * g3 * g4 - 2 * d * g3 * (2 * g2 - g1) = (-(g4 - g3) ^ 2) - 2 * d * g3 * (2 * g2 - g1) := by
  ring

/-- At any y > 0 with 1 − d·ga·y ≠ 0, the y-derivative of ga/(1 − d·ga·y) equals d times its square. The function thus satisfies the flow equation for g2 with the g3² term omitted. -/
theorem pole_solves_g2_flow_without_pair_hopping (d y ga : ℝ) (hd : 0 < d) (hy : 0 < y) (hga : 0 < ga) (hne : 1 - d * ga * y ≠ 0) :
    deriv (fun y ↦ ga / (1 - d * ga * y)) y = d * (ga / (1 - d * ga * y)) ^ 2 := by
  have hder : HasDerivAt (fun y ↦ ga / (1 - d * ga * y)) _ y :=
    (hasDerivAt_const _ ga).fun_div (((hasDerivAt_id' _).const_mul (d * ga)).const_sub 1) hne
  rw [hder.deriv]
  field_simp
  ring

end OneLoopFlowOfRepulsiveCouplings
